import Mathlib

/-!
# Absorptance of an opaque substrate under a transparent film

A monochromatic plane wave of vacuum wavelength λ falls normally from a medium of index 1 onto a flat, lossless film of real refractive index a and thickness d. The film covers a semi-infinite substrate of complex index n + ik, where k is the extinction coefficient. All media are linear, homogeneous, isotropic and non-magnetic. With δ = 2πad/λ, Maxwell's equations give the absorptance (the absorbed fraction of the incident power)

A = 4n/(Ps cos²δ + Qs sin²δ − 2K sin δ cos δ),

where Ps = (1 + n)² + k², Qs = ((a² + n)² + k²)/a² and K = k(a² − 1)/a. In the weak-absorption limit k → 0, A moves between AHs = 4n/(1 + n)², for a half-wave film (ad = λ/2) or the bare substrate, and AQs = 4a²n/(a² + n)², for a quarter-wave film (ad = λ/4). The theorems are algebraic identities among these expressions.
-/

open Real

namespace AbsorptanceOfAnOpaqueSubstrateUnder

/-- The difference Ps − Qs between the coefficients of cos²δ and sin²δ in the denominator of the absorptance factorises as (a² − 1)(n² + k² − a²)/a². -/
theorem denominator_coefficient_difference_factorises (a n k Ps Qs : ℝ) (ha : 0 < a) (hn : 0 < n) (hk : 0 < k) (ePs : Ps = (1 + n) ^ 2 + k ^ 2)
    (eQs : Qs = ((a ^ 2 + n) ^ 2 + k ^ 2) / a ^ 2) :
    Ps - Qs = (a ^ 2 - 1) * (n ^ 2 + k ^ 2 - a ^ 2) / a ^ 2 := by
  subst eQs ePs
  field_simp
  ring

/-- For the weak-absorption values, the reciprocal of the half-wave absorptance minus the reciprocal of the quarter-wave absorptance equals (a² − 1)(n² − a²)/(4na²). -/
theorem half_wave_quarter_wave_reciprocal_absorptance_difference (a n AHs AQs : ℝ) (ha : 0 < a) (hn : 0 < n) (eAHs : AHs = 4 * n / (1 + n) ^ 2)
    (eAQs : AQs = 4 * a ^ 2 * n / (a ^ 2 + n) ^ 2) :
    1 / AHs - 1 / AQs = (a ^ 2 - 1) * (n ^ 2 - a ^ 2) / (4 * n * a ^ 2) := by
  subst eAQs eAHs
  field_simp
  ring

/-- For the weak-absorption values, the ratio of the quarter-wave to the half-wave absorptance is a²(1 + n)²/(a² + n)². -/
theorem quarter_wave_to_half_wave_absorptance_ratio (a n AHs AQs : ℝ) (ha : 0 < a) (hn : 0 < n) (eAHs : AHs = 4 * n / (1 + n) ^ 2)
    (eAQs : AQs = 4 * a ^ 2 * n / (a ^ 2 + n) ^ 2) :
    AQs / AHs = a ^ 2 * (1 + n) ^ 2 / (a ^ 2 + n) ^ 2 := by
  subst eAQs eAHs
  field_simp

/-- The weak-absorption quarter-wave absorptance falls short of 1 by (n − a²)²/(n + a²)². -/
theorem quarter_wave_unabsorbed_fraction (a n AQs : ℝ) (ha : 0 < a) (hn : 0 < n) (eAQs : AQs = 4 * a ^ 2 * n / (a ^ 2 + n) ^ 2) :
    1 - AQs = (n - a ^ 2) ^ 2 / (n + a ^ 2) ^ 2 := by
  subst eAQs
  field_simp
  ring

/-- For a film of index √n, the ratio of the quarter-wave to the half-wave absorptance, both taken at weak absorption, equals (1 + n)²/(4n). -/
theorem absorptance_ratio_at_film_index_sqrt_substrate_index (n : ℝ) (hn : 0 < n) :
    4 * (√n) ^ 2 * n / ((√n) ^ 2 + n) ^ 2 / (4 * n / (1 + n) ^ 2) = (1 + n) ^ 2 / (4 * n) := by
  field_simp
  rw [Real.sq_sqrt (by positivity)]
  ring

end AbsorptanceOfAnOpaqueSubstrateUnder
